import Mathlib

/-!
# Arrhenius plot of trapped electrons with normally distributed barriers

Trapped electrons escape independently over thermal barriers E, without recapture, each at the rate ν·exp(−E/(k_B·T)). The attempt rate ν is the same for all traps and independent of the temperature T. The barriers of the initially occupied traps follow a normal distribution over the whole real line, with mean m and standard deviation s, both independent of T. The initial loss rate per stored electron, ⟨Γ⟩, then satisfies ln(⟨Γ⟩/ν) = −b·m + b²·s²/2 with b = 1/(k_B·T). This formula is taken as given here. The thermal energy k_B·T is th, and b1, b2 and b3 are the values of b at three temperatures. The apparent activation energy is −d ln⟨Γ⟩/db, which equals th²·d ln⟨Γ⟩/d(th).
-/

open Real

namespace ArrheniusPlotOfTrappedElectronsWith

/-- The apparent activation energy, computed as th² times the derivative of ln(⟨Γ⟩/ν) with respect to the thermal energy th, is the mean barrier minus s²/th. -/
theorem apparent_activation_energy_eq_mean_sub_variance_div_thermal_energy (m s th : ℝ) (hm : 0 < m) (hs : 0 < s) (hth : 0 < th) :
    th ^ 2 * deriv (fun th ↦ (-m) / th + s ^ 2 / (2 * th ^ 2)) th = m - s ^ 2 / th := by
  have hder : HasDerivAt (fun th ↦ (-m) / th + s ^ 2 / (2 * th ^ 2)) _ th :=
    ((hasDerivAt_const _ (-m)).fun_div (hasDerivAt_id' _) (by positivity)).fun_add ((hasDerivAt_const _ (s ^ 2)).fun_div (((hasDerivAt_id' _).fun_pow 2).const_mul 2) (by positivity))
  rw [hder.deriv]
  field_simp
  ring

/-- The difference in ln⟨Γ⟩ between b1 and b2 is −(b2 − b1) times the energy m − s²·(b1 + b2)/2. This energy is the apparent activation energy at the midpoint of b1 and b2. -/
theorem log_rate_difference_between_two_temperatures (m s b1 b2 : ℝ) (hm : 0 < m) (hs : 0 < s) (hb1 : 0 < b1) (hb2 : 0 < b2) :
    (-b2) * m + b2 ^ 2 * s ^ 2 / 2 - ((-b1) * m + b1 ^ 2 * s ^ 2 / 2) = (-(b2 - b1)) * (m - s ^ 2 * (b1 + b2) / 2) := by
  ring

/-- The two-point activation energy for b1 and b2 minus that for b2 and b3 is s²·(b3 − b1)/2, which does not contain the mean barrier. -/
theorem two_point_energy_difference_eq_variance_term (m s b1 b2 b3 : ℝ) (hm : 0 < m) (hs : 0 < s) (hb1 : 0 < b1) (hb2 : 0 < b2) (hb3 : 0 < b3) :
    m - s ^ 2 * (b1 + b2) / 2 - (m - s ^ 2 * (b2 + b3) / 2) = s ^ 2 * (b3 - b1) / 2 := by
  ring

/-- At b2, ln⟨Γ⟩ differs from the tangent to the Arrhenius plot drawn at b1 by s²·(b2 − b1)²/2. -/
theorem log_rate_sub_arrhenius_tangent (m s b1 b2 : ℝ) (hm : 0 < m) (hs : 0 < s) (hb1 : 0 < b1) (hb2 : 0 < b2) :
    (-b2) * m + b2 ^ 2 * s ^ 2 / 2 - ((-b1) * m + b1 ^ 2 * s ^ 2 / 2 - (m - b1 * s ^ 2) * (b2 - b1)) = s ^ 2 * (b2 - b1) ^ 2 / 2 := by
  ring

end ArrheniusPlotOfTrappedElectronsWith
